import Mathlib

/-!
# Electrostatic actuator with a series capacitor and parasitic capacitance

A voltage pulls a movable plate toward a fixed electrode, against a linear spring of stiffness k. The plate's displacement toward the electrode is x, and the gap at x = 0 is g. Without fringing fields, the actuator capacitance is Cx = C0·g/(g − x), where C0 is its value at x = 0.

In the source drive, a constant series capacitor Cs links the input, at voltage V, to a node with voltage Vn and zero total charge. The actuator and a constant parasitic capacitance Cp link this node to ground. Ceq is the capacitance seen from the input. In the charge drive, a fixed charge Cs·V is shared by Cs, Cp and the actuator in parallel.

Fx is the electrostatic force on the plate, positive toward the electrode, and kap = C0/(Cs + Cp).
-/

open Real

namespace ElectrostaticActuatorWithASeriesCapacitor

/-- With the node voltage Vn = Cs·V/(Cs + Cp + Cx), the charge on the actuator and the parasitic capacitance together equals the charge Cs·(V − Vn) on the series capacitor. -/
theorem node_voltage_satisfies_charge_balance (x g V Cs Cp C0 Cx Vn : ℝ) (hx : 0 < x) (hg : 0 < g) (hV : 0 < V) (hCs : 0 < Cs)
    (hCp : 0 < Cp) (hC0 : 0 < C0) (hne : g - x ≠ 0) (hne1 : Cs + Cp + Cx ≠ 0)
    (eCx : Cx = C0 * g / (g - x)) (eVn : Vn = Cs * V / (Cs + Cp + Cx)) :
    (Cp + Cx) * Vn = Cs * (V - Vn) := by
  subst eVn eCx
  grind

/-- In the source drive, the energies stored in the series capacitor, the parasitic capacitance and the actuator add up to Ceq·V²/2. -/
theorem stored_energy_eq_equivalent_capacitor_energy (x g V Cs Cp C0 Cx Ceq Vn : ℝ) (hx : 0 < x) (hg : 0 < g) (hV : 0 < V) (hCs : 0 < Cs)
    (hCp : 0 < Cp) (hC0 : 0 < C0) (hne : g - x ≠ 0) (hne1 : Cs + Cp + Cx ≠ 0)
    (eCx : Cx = C0 * g / (g - x)) (eCeq : Ceq = Cs * (Cp + Cx) / (Cs + Cp + Cx))
    (eVn : Vn = Cs * V / (Cs + Cp + Cx)) :
    Cs * (V - Vn) ^ 2 / 2 + (Cp + Cx) * Vn ^ 2 / 2 = Ceq * V ^ 2 / 2 := by
  subst eVn eCeq eCx
  grind

/-- At fixed input voltage V, the derivative of the stored energy Ceq·V²/2 with respect to x equals C0·V²·(Cs/(Cs + Cp))²/(2g·(1 + kap − x/g)²), the force Fx. -/
theorem force_eq_energy_derivative_at_fixed_voltage (x g V Cs Cp C0 kap Fx : ℝ) (hx : 0 < x) (hg : 0 < g) (hV : 0 < V) (hCs : 0 < Cs)
    (hCp : 0 < Cp) (hC0 : 0 < C0) (hne : 2 * g * (1 + kap - x / g) ^ 2 ≠ 0)
    (hne1 : Cs + Cp + C0 * g / (g - x) ≠ 0) (hne2 : g - x ≠ 0) (ekap : kap = C0 / (Cs + Cp))
    (eFx : Fx = C0 * V ^ 2 * (Cs / (Cs + Cp)) ^ 2 / (2 * g * (1 + kap - x / g) ^ 2)) :
    deriv (fun x ↦ Cs * (Cp + C0 * g / (g - x)) / (Cs + Cp + C0 * g / (g - x)) * V ^ 2 / 2) x = Fx := by
  subst eFx ekap
  have hder : HasDerivAt (fun x ↦ Cs * (Cp + C0 * g / (g - x)) / (Cs + Cp + C0 * g / (g - x)) * V ^ 2 / 2) _ x :=
    ((((((hasDerivAt_const _ (C0 * g)).fun_div ((hasDerivAt_id' _).const_sub g) hne2).const_add Cp).const_mul Cs).fun_div (((hasDerivAt_const _ (C0 * g)).fun_div ((hasDerivAt_id' _).const_sub g) hne2).const_add (Cs + Cp)) hne1).mul_const (V ^ 2)).div_const 2
  rw [hder.deriv]
  field_simp
  ring

/-- For the fixed shared charge Cs·V, the negative derivative of the stored energy with respect to x equals the same expression for Fx as in the source drive. -/
theorem force_eq_neg_energy_derivative_at_fixed_charge (x g V Cs Cp C0 kap Fx : ℝ) (hx : 0 < x) (hg : 0 < g) (hV : 0 < V) (hCs : 0 < Cs)
    (hCp : 0 < Cp) (hC0 : 0 < C0) (hne : 2 * g * (1 + kap - x / g) ^ 2 ≠ 0)
    (hne1 : 2 * (Cs + Cp + C0 * g / (g - x)) ≠ 0) (hne2 : g - x ≠ 0)
    (ekap : kap = C0 / (Cs + Cp))
    (eFx : Fx = C0 * V ^ 2 * (Cs / (Cs + Cp)) ^ 2 / (2 * g * (1 + kap - x / g) ^ 2)) :
    -deriv (fun x ↦ (Cs * V) ^ 2 / (2 * (Cs + Cp + C0 * g / (g - x)))) x = Fx := by
  subst eFx ekap
  have hder : HasDerivAt (fun x ↦ (Cs * V) ^ 2 / (2 * (Cs + Cp + C0 * g / (g - x)))) _ x :=
    (hasDerivAt_const _ ((Cs * V) ^ 2)).fun_div ((((hasDerivAt_const _ (C0 * g)).fun_div ((hasDerivAt_id' _).const_sub g) hne2).const_add (Cs + Cp)).const_mul 2) hne1
  rw [hder.deriv]
  field_simp
  ring

/-- Written with the charge Cs·V, the force Fx equals C0·(Cs·V)²/(2g·(C0 + (Cs + Cp)·(1 − x/g))²). -/
theorem force_in_terms_of_charge_packet (x g V Cs Cp C0 kap Fx : ℝ) (hx : 0 < x) (hg : 0 < g) (hV : 0 < V) (hCs : 0 < Cs)
    (hCp : 0 < Cp) (hC0 : 0 < C0) (hne : 2 * g * (1 + kap - x / g) ^ 2 ≠ 0)
    (hne1 : 2 * g * (C0 + (Cs + Cp) * (1 - x / g)) ^ 2 ≠ 0) (ekap : kap = C0 / (Cs + Cp))
    (eFx : Fx = C0 * V ^ 2 * (Cs / (Cs + Cp)) ^ 2 / (2 * g * (1 + kap - x / g) ^ 2)) :
    Fx = C0 * (Cs * V) ^ 2 / (2 * g * (C0 + (Cs + Cp) * (1 - x / g)) ^ 2) := by
  subst eFx ekap
  field_simp
  ring

/-- The expression for the squared input voltage at which the spring force balances Fx takes the value 2k·g²·C0/Cs² at x = g, which does not depend on Cp. -/
theorem equilibrium_voltage_sq_at_contact (g k Cs Cp C0 : ℝ) (hg : 0 < g) (hk : 0 < k) (hCs : 0 < Cs) (hCp : 0 < Cp) (hC0 : 0 < C0) :
    2 * k * g ^ 2 / C0 * ((Cs + Cp) / Cs) ^ 2 * (g / g) * (1 + C0 / (Cs + Cp) - g / g) ^ 2 = 2 * k * g ^ 2 * C0 / Cs ^ 2 := by
  field_simp
  ring

end ElectrostaticActuatorWithASeriesCapacitor
